import Mathlib

/-!
# Flat-field drop and carrier collection in a polar heterostructure photodetector

Four fully depleted polar layers, numbered upward, have permittivities ep1…ep4, thicknesses L1…L4 and zero-field polarisations P1…P4. The upward field F in absorber layer a vanishes at total potential drop V₀ = Σⱼ(Pa−Pj)·Lj/epj.

In the absorber, xi is height divided by thickness La. Steady light generates G electron–hole pairs per area and time at xi = s. Carriers drift and diffuse (coefficient D = μk_BT/q, mobility μ) without recombination. The top face is a perfect sink; the bottom removes carriers with velocity v. The ratio D/(La·v) is r or rh for holes, re1 for electrons. The reduced drop k = qF·La/(k_BT) is positive where it appears. The fraction of holes leaving at the top is wr = (K(s)+r)/(K(1)+r), where K(s) = (1−exp(−k·s))/k. Hole densities below and above the source are plow and phigh, in units of G·La/D.
-/

open Real

namespace FlatFieldDropAndCarrierCollection

/-- With the third of four layers as absorber, the flat-field drop is a sum over the bound interface charges P1 − P2, P2 − P3 and P3 − P4. Each charge below the absorber is weighted by minus the sum of thickness over permittivity of the layers beneath it, and the charge above the absorber by L4/ep4. -/
theorem flat_field_drop_interface_form_absorber_third_of_four (ep1 ep2 ep4 L1 L2 L4 P1 P2 P3 P4 : ℝ) (hep1 : 0 < ep1) (hep2 : 0 < ep2) (hep4 : 0 < ep4)
    (hL1 : 0 < L1) (hL2 : 0 < L2) (hL4 : 0 < L4) :
    (P3 - P1) * L1 / ep1 + (P3 - P2) * L2 / ep2 + (P3 - P4) * L4 / ep4 = (-(P1 - P2)) * L1 / ep1 - (P2 - P3) * (L1 / ep1 + L2 / ep2) + (P3 - P4) * L4 / ep4 := by
  ring

/-- With the second of four layers as absorber, the flat-field drop is a sum over the bound interface charges P1 − P2, P2 − P3 and P3 − P4. The charge below the absorber is weighted by −L1/ep1, and each charge above it by the sum of thickness over permittivity of the layers over that charge. -/
theorem flat_field_drop_interface_form_absorber_second_of_four (ep1 ep3 ep4 L1 L3 L4 P1 P2 P3 P4 : ℝ) (hep1 : 0 < ep1) (hep3 : 0 < ep3) (hep4 : 0 < ep4)
    (hL1 : 0 < L1) (hL3 : 0 < L3) (hL4 : 0 < L4) :
    (P2 - P1) * L1 / ep1 + (P2 - P3) * L3 / ep3 + (P2 - P4) * L4 / ep4 = (-(P1 - P2)) * L1 / ep1 + (P2 - P3) * (L3 / ep3 + L4 / ep4) + (P3 - P4) * L4 / ep4 := by
  ring

/-- For the density profile plow = (1 − wr)·((exp(k·xi) − 1)/k + r·exp(k·xi)) below the source, the drift–diffusion hole flux k·plow − d(plow)/d(xi), in units of G, has the constant value −(1 − wr). -/
theorem hole_flux_below_source (k r s xi wr plow : ℝ) (hk : 0 < k) (hr : 0 < r) (hs : 0 < s) (hxi : 0 < xi)
    (hne : (1 - exp (-k)) / k + r ≠ 0)
    (ewr : wr = ((1 - exp ((-k) * s)) / k + r) / ((1 - exp (-k)) / k + r))
    (eplow : plow = (1 - wr) * ((exp (k * xi) - 1) / k + r * exp (k * xi))) :
    k * plow - deriv (fun xi ↦ (1 - ((1 - exp ((-k) * s)) / k + r) / ((1 - exp (-k)) / k + r)) * ((exp (k * xi) - 1) / k + r * exp (k * xi))) xi = -(1 - wr) := by
  subst eplow ewr
  have hder : HasDerivAt (fun xi ↦ (1 - ((1 - exp ((-k) * s)) / k + r) / ((1 - exp (-k)) / k + r)) * ((exp (k * xi) - 1) / k + r * exp (k * xi))) _ xi :=
    (((((hasDerivAt_id' _).const_mul k).exp.sub_const 1).div_const k).fun_add (((hasDerivAt_id' _).const_mul k).exp.const_mul r)).const_mul (1 - ((1 - exp ((-k) * s)) / k + r) / ((1 - exp (-k)) / k + r))
  rw [hder.deriv]
  field_simp
  ring

/-- For the density profile phigh = wr·(1 − exp(k·(xi − 1)))/k above the source, the drift–diffusion hole flux k·phigh − d(phigh)/d(xi), in units of G, has the constant value wr. -/
theorem hole_flux_above_source (k r s xi wr phigh : ℝ) (hk : 0 < k) (hr : 0 < r) (hs : 0 < s) (hxi : 0 < xi)
    (hne : (1 - exp (-k)) / k + r ≠ 0)
    (ewr : wr = ((1 - exp ((-k) * s)) / k + r) / ((1 - exp (-k)) / k + r))
    (ephigh : phigh = wr * (1 - exp (k * (xi - 1))) / k) :
    k * phigh - deriv (fun xi ↦ ((1 - exp ((-k) * s)) / k + r) / ((1 - exp (-k)) / k + r) * (1 - exp (k * (xi - 1))) / k) xi = wr := by
  subst ephigh ewr
  have hder : HasDerivAt (fun xi ↦ ((1 - exp ((-k) * s)) / k + r) / ((1 - exp (-k)) / k + r) * (1 - exp (k * (xi - 1))) / k) _ xi :=
    (((((hasDerivAt_id' _).sub_const 1).const_mul k).exp.const_sub 1).const_mul (((1 - exp ((-k) * s)) / k + r) / ((1 - exp (-k)) / k + r))).div_const k
  rw [hder.deriv]
  field_simp
  ring

/-- At the bottom face, xi = 0, the hole density profile below the source equals r·(1 − wr). This is the boundary condition for removal with velocity v, in reduced units. -/
theorem hole_density_meets_bottom_boundary_condition (k r s wr : ℝ) (hk : 0 < k) (hr : 0 < r) (hs : 0 < s) (hne : (1 - exp (-k)) / k + r ≠ 0)
    (ewr : wr = ((1 - exp ((-k) * s)) / k + r) / ((1 - exp (-k)) / k + r)) :
    (1 - ((1 - exp ((-k) * s)) / k + r) / ((1 - exp (-k)) / k + r)) * ((exp (k * 0) - 1) / k + r * exp (k * 0)) = r * (1 - wr) := by
  subst ewr
  simp
  ring

/-- The signed collection efficiency at zero absorber field, the fraction (s + rh)/(1 + rh) of holes leaving at the top minus the fraction (s + re1)/(1 + re1) of electrons leaving there, equals (1 − s)(rh − re1)/((1 + rh)(1 + re1)). -/
theorem collection_efficiency_at_flat_field (rh re1 s : ℝ) (hrh : 0 < rh) (hre1 : 0 < re1) (hs : 0 < s) :
    (s + rh) / (1 + rh) - (s + re1) / (1 + re1) = (1 - s) * (rh - re1) / ((1 + rh) * (1 + re1)) := by
  field_simp
  ring

end FlatFieldDropAndCarrierCollection
